import Mathlib

/-!
# Potential and field in the depletion shell around a cylindrical via

An infinitely long cylindrical via with positive surface potential depletes the surrounding p-type silicon, which has uniform acceptor density N and permittivity ε. Here r is the distance from the axis, d is the radius of the depletion edge, and g = qN/ε, with q the elementary charge (SI units). Between the via's insulating liner and r = d the charge density is −qN. Beyond d the silicon is neutral, field-free and at zero potential, and there is no sheet charge at d. Integrating Poisson's equation gives, in the depleted shell, the radial field E(r) = g(d² − r²)/(2r) and the potential φ(r) = (g/2)[d² log(d/r) − (d² − r²)/2], where log is the natural logarithm. The theorems take these expressions as given. A planar depletion layer of the same width has the field g(d − r).
-/

open Real

namespace PotentialAndFieldInTheDepletion

/-- For positive d and g, the derivative of the shell potential φ(r) with respect to r is zero at the depletion edge r = d. -/
theorem potential_derivative_vanishes_at_depletion_edge (d g : ℝ) (hd : 0 < d) (hg : 0 < g) :
    deriv (fun r ↦ g / 2 * (d ^ 2 * log (d / r) - (d ^ 2 - r ^ 2) / 2)) d = 0 := by
  have hder : HasDerivAt (fun r ↦ g / 2 * (d ^ 2 * log (d / r) - (d ^ 2 - r ^ 2) / 2)) _ d :=
    (((((hasDerivAt_const _ d).fun_div (hasDerivAt_id' _) (by positivity)).log (by positivity)).const_mul (d ^ 2)).fun_sub ((((hasDerivAt_id' _).fun_pow 2).const_sub (d ^ 2)).div_const 2)).const_mul (g / 2)
  rw [hder.deriv]
  field_simp
  ring

/-- For positive r and d, the radial field divided by g, (d² − r²)/(2r), equals the planar term d − r plus the curvature term (d − r)²/(2r). -/
theorem field_splits_into_planar_and_curvature_terms (r d : ℝ) (hr : 0 < r) (hd : 0 < d) :
    (d ^ 2 - r ^ 2) / (2 * r) = d - r + (d - r) ^ 2 / (2 * r) := by
  field_simp
  ring

end PotentialAndFieldInTheDepletion
